import Mathlib

/-!
# Charge of the pseudo-hydrogen caps on a tetrahedral semiconductor slab

In a fourfold-coordinated semiconductor AB, B has mv valence electrons and A has 8 − mv. Neutral pseudo-hydrogen caps close all cut bonds. A fragment has bb intact bonds and DA, DB caps on A, B atoms, bringing nuA, nuB electrons each.

In a wurtzite slab with B-terminated back face, each bilayer's A plane lies ss above its B plane; axial bonds of length dd join bilayers. The period is h = ss + dd, and uu = dd/(2h). Each bond holds one localised electron pair, centred at fraction fa (axial) or fo (oblique) of the bond from B. Positions are taken at zero mean field. The repeating unit (B core, three oblique pairs, A core, axial pair) has dipole p₀. By Gauss's law, the mean interior field vanishes for back-cap nuclear charge Z₀ = 2 + p₀/(eh), in units of the elementary charge e.
-/

open Real

namespace ChargeOfThePseudoHydrogenCaps

/-- Four hybrids on each of the (bb + DA)/4 A atoms and (bb + DB)/4 B atoms, plus one orbital per cap, make twice as many orbitals as there are bonds, including the bonds to caps. -/
theorem orbital_count_eq_twice_bond_count (bb DA DB : ℝ) (hbb : 0 < bb) (hDA : 0 < DA) (hDB : 0 < DB) :
    4 * ((bb + DA) / 4 + (bb + DB) / 4) + DA + DB = 2 * (bb + DA + DB) := by
  ring

/-- The number of electrons supplied by host atoms and caps, minus two per bond, does not depend on the number of intact bonds. Each cap contributes its own electron number minus (8 − m)/4, where m is the valence of the atom that carries it. -/
theorem electron_surplus_eq_sum_over_caps (mv nuA nuB bb DA DB : ℝ) (hmv : 0 < mv) (hnuA : 0 < nuA) (hnuB : 0 < nuB) (hbb : 0 < bb)
    (hDA : 0 < DA) (hDB : 0 < DB) :
    (8 - mv) * (bb + DA) / 4 + mv * (bb + DB) / 4 + nuA * DA + nuB * DB - 2 * (bb + DA + DB) = DA * (nuA - (8 - (8 - mv)) / 4) + DB * (nuB - (8 - mv) / 4) := by
  ring

/-- With the dipole of the repeating unit written out from its cores and electron pairs, the cap charge Z₀ = 2 + p₀/(eh) equals ((8 − mv)·ss + 2·fa·dd − 6·fo·ss)/h. -/
theorem zero_field_cap_charge_from_bond_geometry (mv ss dd fa fo : ℝ) (hmv : 0 < mv) (hss : 0 < ss) (hdd : 0 < dd) (hfa : 0 < fa)
    (hfo : 0 < fo) :
    2 + ((8 - mv) * ss - 6 * fo * ss - 2 * (ss + dd) + 2 * fa * dd) / (ss + dd) = ((8 - mv) * ss + 2 * fa * dd - 6 * fo * ss) / (ss + dd) := by
  field_simp
  ring

/-- For regular tetrahedra (dd = 3·ss) with equivalent bonds (fa = fo), the expression for Z₀ equals (8 − mv)/4, wherever the pair centre lies along the bond. -/
theorem zero_field_cap_charge_for_regular_tetrahedra (mv ss fo : ℝ) (hmv : 0 < mv) (hss : 0 < ss) (hfo : 0 < fo) :
    ((8 - mv) * ss + 2 * fo * (3 * ss) - 6 * fo * ss) / (ss + 3 * ss) = (8 - mv) / 4 := by
  field_simp
  ring

/-- For regular tetrahedra with equivalent bonds, −p₀/(eh) equals mv/4. This is the bound charge per surface cell, in units of e, that the interior presents to the back face. -/
theorem back_face_bound_charge_for_regular_tetrahedra (mv ss fo : ℝ) (hmv : 0 < mv) (hss : 0 < ss) (hfo : 0 < fo) :
    (-((8 - mv) * ss - 6 * fo * ss - 2 * (ss + 3 * ss) + 2 * fo * (3 * ss))) / (ss + 3 * ss) = mv / 4 := by
  field_simp
  ring

/-- With dd/h = 2·uu and ss/h = 1 − 2·uu, the expression for Z₀ equals (8 − mv)/4 plus two corrections: 3(fa − fo)/2 from inequivalent axial and oblique bonds, and −2(uu − 3/8)(8 − mv − 2·fa − 6·fo) from the departure of uu from its regular-tetrahedron value 3/8. -/
theorem zero_field_cap_charge_for_distorted_tetrahedra (mv fa fo uu : ℝ) (hmv : 0 < mv) (hfa : 0 < fa) (hfo : 0 < fo) (huu : 0 < uu)
    (hne : 1 - 2 * uu + 2 * uu ≠ 0) :
    ((8 - mv) * (1 - 2 * uu) + 2 * fa * (2 * uu) - 6 * fo * (1 - 2 * uu)) / (1 - 2 * uu + 2 * uu) = (8 - mv) / 4 + 3 * (fa - fo) / 2 - 2 * (uu - 3 / 8) * (8 - mv - 2 * fa - 6 * fo) := by
  ring

end ChargeOfThePseudoHydrogenCaps
